import Mathlib

/-!
# Energy and complexity of minima in the spherical p-spin glass

N spins on a sphere interact through Gaussian random p-spin couplings (p ≥ 3, N → ∞, J = k_B = 1). The number of minima at energy E per spin is exp(NΣ). The complexity Σ, where positive, is assumed to follow from the average number of stationary points, with a semicircular Hessian spectrum. This gives, with a parameter y in 0 < y ≤ 1/(p−1),

E = −(1 + (p−1)y)/√(2py),
Σ = [y − 1 − ln y − (1−y)²/(py)]/2.

The theorems take these formulas as given and treat p as real. Each metastable state is assumed to be a band around a minimum, with self-overlap q and a coupling-averaged partition function. Between the static and dynamical transition temperatures, the dominant states have y = 1 − q. Seq is their complexity, Aq abbreviates q + q²/[p(1−q)], and log is the natural logarithm.
-/

open Real

namespace EnergyAndComplexityOfMinimaIn

/-- For p > 0 and y > 0, the energy per spin E = −(1 + (p−1)y)/√(2py) has derivative dE/dy = (1 − (p−1)y)/(2y√(2py)). -/
theorem energy_derivative_in_y (p y : ℝ) (hp : 0 < p) (hy : 0 < y) :
    deriv (fun y ↦ (-(1 + (p - 1) * y)) / √(2 * p * y)) y = (1 - (p - 1) * y) / (2 * y * √(2 * p * y)) := by
  have hder : HasDerivAt (fun y ↦ (-(1 + (p - 1) * y)) / √(2 * p * y)) _ y :=
    (((hasDerivAt_id' _).const_mul (p - 1)).const_add 1).fun_neg.fun_div (((hasDerivAt_id' _).const_mul (2 * p)).sqrt (by positivity)) (by positivity)
  rw [hder.deriv]
  field_simp
  rw [Real.sq_sqrt (by positivity)]
  ring

/-- For p > 0 and y > 0, the complexity Σ = [y − 1 − ln y − (1−y)²/(py)]/2 has derivative dΣ/dy = (1−y)(1 − (p−1)y)/(2py²). -/
theorem complexity_derivative_in_y (p y : ℝ) (hp : 0 < p) (hy : 0 < y) :
    deriv (fun y ↦ (y - 1 - log y - (1 - y) ^ 2 / (p * y)) / 2) y = (1 - y) * (1 - (p - 1) * y) / (2 * p * y ^ 2) := by
  have hder : HasDerivAt (fun y ↦ (y - 1 - log y - (1 - y) ^ 2 / (p * y)) / 2) _ y :=
    ((((hasDerivAt_id' _).sub_const 1).fun_sub ((hasDerivAt_id' _).log (by positivity))).fun_sub ((((hasDerivAt_id' _).const_sub 1).fun_pow 2).fun_div ((hasDerivAt_id' _).const_mul p) (by positivity))).div_const 2
  rw [hder.deriv]
  field_simp
  ring

/-- For p > 0, q > 0 and q ≠ 1, the complexity formula evaluated at y = 1 − q equals Seq = −[log(1−q) + Aq]/2, where Aq = q + q²/[p(1−q)]. -/
theorem complexity_at_y_eq_one_sub_q (p q Aq Seq : ℝ) (hp : 0 < p) (hq : 0 < q) (hne : p * (1 - q) ≠ 0)
    (eAq : Aq = q + q ^ 2 / (p * (1 - q))) (eSeq : Seq = (-(log (1 - q) + Aq)) / 2) :
    (1 - q - 1 - log (1 - q) - (1 - (1 - q)) ^ 2 / (p * (1 - q))) / 2 = Seq := by
  subst eSeq eAq
  ring

end EnergyAndComplexityOfMinimaIn
